import Mathlib

/-!
# Sieverts' law with site saturation: gas pressure and temperature dependence of the occupancy

An ideal homonuclear diatomic gas is in equilibrium with a rigid solid, in which it dissolves as non-interacting atoms on equivalent sites, at most one per site.

The gas has Ngas molecules in volume Vg, and qg is the molecular partition function per unit volume (the internal partition function divided by the cubed thermal wavelength). With Stirling's formula, its Helmholtz free energy divided by k_BT is Ngas·(ln(Ngas/(Vg·qg)) − 1).

At gas pressure ps and temperature Ts, the occupied fraction of sites is taken as θ = 1/(1 + √(p₀/ps)), where p₀ is the pressure at half filling. Here p₀ is given the form P0·exp(2·dh/Ts), with a constant prefactor P0. The quantity dh is the enthalpy of solution per atom divided by k_B, taken as independent of temperature. All these quantities, including dh, are assumed positive.
-/

open Real

namespace SievertsLawWithSiteSaturationGas

/-- Minus the derivative of the gas's free energy over k_BT with respect to the volume Vg, at fixed Ngas and qg, equals the number density Ngas/Vg. This is the ideal gas pressure divided by k_BT. -/
theorem ideal_gas_pressure_from_free_energy (Ngas qg Vg : ℝ) (hNgas : 0 < Ngas) (hqg : 0 < qg) (hVg : 0 < Vg) :
    -deriv (fun Vg ↦ Ngas * (log (Ngas / (Vg * qg)) - 1)) Vg = Ngas / Vg := by
  have hder : HasDerivAt (fun Vg ↦ Ngas * (log (Ngas / (Vg * qg)) - 1)) _ Vg :=
    ((((hasDerivAt_const _ Ngas).fun_div ((hasDerivAt_id' _).mul_const qg) (by positivity)).log (by positivity)).sub_const 1).const_mul Ngas
  rw [hder.deriv]
  field_simp
  ring

/-- For p₀ = P0·exp(2·dh/Ts) with constant positive dh, the derivative of the occupancy θ with respect to the temperature Ts at fixed pressure ps is (dh/Ts²)·√(p₀/ps)/(1 + √(p₀/ps))², that is, θ(1 − θ)·dh/Ts². -/
theorem occupancy_temperature_derivative_at_fixed_pressure (ps P0 dh Ts : ℝ) (hps : 0 < ps) (hP0 : 0 < P0) (hdh : 0 < dh) (hTs : 0 < Ts) :
    deriv (fun Ts ↦ 1 / (1 + √(P0 * exp (2 * dh / Ts) / ps))) Ts = dh / Ts ^ 2 * √(P0 * exp (2 * dh / Ts) / ps) / (1 + √(P0 * exp (2 * dh / Ts) / ps)) ^ 2 := by
  have hder : HasDerivAt (fun Ts ↦ 1 / (1 + √(P0 * exp (2 * dh / Ts) / ps))) _ Ts :=
    (hasDerivAt_const _ 1).fun_div ((((((hasDerivAt_const _ (2 * dh)).fun_div (hasDerivAt_id' _) (by positivity)).exp.const_mul P0).div_const ps).sqrt (by positivity)).const_add 1) (by positivity)
  rw [hder.deriv]
  grind

end SievertsLawWithSiteSaturationGas
